import Mathlib

/-!
# Residual delay spread after replica-based back-gate compensation

A chip core's path delays share a relative shift of variance G². Each of m replica circuits reads it with error variance s²; shift and errors are zero-mean and mutually uncorrelated. A shared control subtracts a times the mean reading, leaving common variance (1−a)²G² + a²·vv, where vv = s²/m. The best gain ao leaves variance Rv; dd is the control's relative excess strength; w1, w2, w3 weight individual readings.

Paths have n stages, replicas r. Stages have uncorrelated local relative deviations of variance sg², so a path's local variance is sg²/n and, with perfect readout, s² = sg²/r.

The control is the back-gate voltage Vb, counted from the reference bias; it shifts the threshold voltage by −gam·Vb. Stage delay is proportional to (Vo + gam·Vb)^(−p), with Vo the supply voltage minus the reference threshold voltage and p constant.
-/

open Real

namespace ResidualDelaySpreadAfterReplicaBased

/-- With one replica and gain G²/(G² + s²), the common variance left is G²s²/(G² + s²). -/
theorem common_variance_left_by_one_replica (G s : ℝ) (hG : 0 < G) (hs : 0 < s) :
    (1 - G ^ 2 / (G ^ 2 + s ^ 2)) ^ 2 * G ^ 2 + (G ^ 2 / (G ^ 2 + s ^ 2)) ^ 2 * s ^ 2 = G ^ 2 * s ^ 2 / (G ^ 2 + s ^ 2) := by
  field_simp
  ring

/-- For three replica weights, the sum of their squares equals one third of the squared total gain plus the squared deviations of the weights from their mean. -/
theorem three_weights_sum_of_squares_split (w1 w2 w3 : ℝ) :
    w1 ^ 2 + w2 ^ 2 + w3 ^ 2 = (w1 + w2 + w3) ^ 2 / 3 + (w1 - (w1 + w2 + w3) / 3) ^ 2 + (w2 - (w1 + w2 + w3) / 3) ^ 2 + (w3 - (w1 + w2 + w3) / 3) ^ 2 := by
  ring

/-- With m replicas and a positive gain a, the common variance left equals G²s²/(mG² + s²) plus (G² + s²/m) times the squared distance of a from mG²/(mG² + s²). -/
theorem common_variance_completed_square_in_gain (G s a m : ℝ) (hG : 0 < G) (hs : 0 < s) (ha : 0 < a) (hm : 0 < m) :
    (1 - a) ^ 2 * G ^ 2 + a ^ 2 * s ^ 2 / m = G ^ 2 * s ^ 2 / (m * G ^ 2 + s ^ 2) + (G ^ 2 + s ^ 2 / m) * (a - m * G ^ 2 / (m * G ^ 2 + s ^ 2)) ^ 2 := by
  field_simp
  ring

/-- The common variance vv left by nulling the mean replica reading (gain 1) exceeds the best-gain variance Rv = G²·vv/(G² + vv) by vv²/(G² + vv). -/
theorem excess_variance_of_nulling_the_replicas (G vv Rv : ℝ) (hG : 0 < G) (hvv : 0 < vv) (eRv : Rv = G ^ 2 * vv / (G ^ 2 + vv)) :
    vv - Rv = vv ^ 2 / (G ^ 2 + vv) := by
  subst eRv
  field_simp
  ring

/-- If a control that is too strong turns the best gain ao = G²/(G² + vv) into (1 + dd)·ao, the common variance exceeds Rv by dd²G⁴/(G² + vv). -/
theorem excess_variance_of_too_strong_control (G vv dd Rv ao : ℝ) (hG : 0 < G) (hvv : 0 < vv) (hdd : 0 < dd)
    (eRv : Rv = G ^ 2 * vv / (G ^ 2 + vv)) (eao : ao = G ^ 2 / (G ^ 2 + vv)) :
    (1 - (1 + dd) * ao) ^ 2 * G ^ 2 + ((1 + dd) * ao) ^ 2 * vv - Rv = dd ^ 2 * G ^ 4 / (G ^ 2 + vv) := by
  subst eao eRv
  field_simp
  ring

/-- For a perfect readout, the expression (sg²/r)(n/sg² − 1/G²), which is the bound on the number of replicas needed to bring the common variance down to the local one, equals (n − sg²/G²)/r. -/
theorem replica_count_bound_for_perfect_readout (G sg n r : ℝ) (hG : 0 < G) (hsg : 0 < sg) (hn : 0 < n) (hr : 0 < r) :
    sg ^ 2 / r * (n / sg ^ 2 - 1 / G ^ 2) = (n - sg ^ 2 / G ^ 2) / r := by
  field_simp

/-- At the reference bias Vb = 0, the derivative with respect to Vb of −p·log(Vo + gam·Vb), the logarithm of the stage delay up to a constant, is −p·gam/Vo. -/
theorem relative_delay_shift_per_back_gate_volt (Vo gam p : ℝ) (hVo : 0 < Vo) (hgam : 0 < gam) (hp : 0 < p) :
    deriv (fun Vb ↦ (-p) * log (Vo + gam * Vb)) 0 = (-p) * gam / Vo := by
  have hder : HasDerivAt (fun Vb ↦ (-p) * log (Vo + gam * Vb)) _ 0 :=
    ((((hasDerivAt_id' _).const_mul gam).const_add Vo).log (by positivity)).const_mul (-p)
  rw [hder.deriv]
  ring

end ResidualDelaySpreadAfterReplicaBased
